import Mathlib

/-!
# Series resistance in the measured capacitance of an MIS capacitor

A metal-insulator-semiconductor capacitor at fixed bias is modelled for small signals as a capacitance k in parallel with a leakage conductance g, and a resistance r in series with the pair. All three are constant in time. Voltages and currents are deviations from the bias point.

For a sinusoidal terminal voltage v of angular frequency w, the terminal current is written as gmS·v + cmS·dv/dt. The readings are cmS = k/D and gmS = (g·(1 + r·g) + r·w²·k²)/D, with D = (1 + r·g)² + (w·r·k)². For v = sin(w·t), uss is the steady-state voltage across k at time t.

For a unit step of the terminal voltage at time 0, uc is the voltage across k at time t, starting from zero, astep is the terminal current, and tau = r·k/(1 + r·g) is the time constant.
-/

open Real

namespace SeriesResistanceInTheMeasuredCapacitance

/-- At time t after a unit voltage step, the current through r is the sum of the constant steady-state leakage current g/(1 + r·g) and the exponentially decaying transient term exp(−t/tau)/(r·(1 + r·g)). -/
theorem series_resistor_current_after_step (r g k t tau astep uc : ℝ) (hr : 0 < r) (hg : 0 < g) (hk : 0 < k) (ht : 0 < t)
    (etau : tau = r * k / (1 + r * g))
    (eastep : astep = g / (1 + r * g) + exp ((-t) / tau) / (r * (1 + r * g)))
    (euc : uc = (1 - exp ((-t) / tau)) / (1 + r * g)) :
    (1 - uc) / r = astep := by
  subst euc eastep etau
  field_simp
  ring

/-- At time t after a unit voltage step, the charging current of k and the leakage current through g add up to the terminal current astep. -/
theorem capacitor_and_leakage_currents_sum_to_step_current (r g k t tau astep uc : ℝ) (hr : 0 < r) (hg : 0 < g) (hk : 0 < k) (ht : 0 < t)
    (etau : tau = r * k / (1 + r * g))
    (eastep : astep = g / (1 + r * g) + exp ((-t) / tau) / (r * (1 + r * g)))
    (euc : uc = (1 - exp ((-t) / tau)) / (1 + r * g)) :
    k * deriv (fun t ↦ (1 - exp ((-t) / (r * k / (1 + r * g)))) / (1 + r * g)) t + g * uc = astep := by
  subst euc eastep etau
  have hder : HasDerivAt (fun t ↦ (1 - exp ((-t) / (r * k / (1 + r * g)))) / (1 + r * g)) _ t :=
    (((hasDerivAt_id' _).fun_neg.div_const (r * k / (1 + r * g))).exp.const_sub 1).div_const (1 + r * g)
  rw [hder.deriv]
  field_simp
  ring

/-- The capacitance reading cmS equals tau/(r·(1 + r·g)·(1 + w²·tau²)), where tau is the time constant of the step response. -/
theorem capacitance_reading_in_terms_of_time_constant (w r g k D cmS tau : ℝ) (hw : 0 < w) (hr : 0 < r) (hg : 0 < g) (hk : 0 < k)
    (eD : D = (1 + r * g) ^ 2 + (w * r * k) ^ 2) (ecmS : cmS = k / D)
    (etau : tau = r * k / (1 + r * g)) :
    tau / (r * (1 + r * g) * (1 + w ^ 2 * tau ^ 2)) = cmS := by
  subst etau ecmS eD
  field_simp

/-- The conductance reading gmS is the sum of the steady-state leakage conductance g/(1 + r·g) and the frequency-dependent term w²·tau²/(r·(1 + r·g)·(1 + w²·tau²)). -/
theorem conductance_reading_in_terms_of_time_constant (w r g k D gmS tau : ℝ) (hw : 0 < w) (hr : 0 < r) (hg : 0 < g) (hk : 0 < k)
    (eD : D = (1 + r * g) ^ 2 + (w * r * k) ^ 2)
    (egmS : gmS = (g * (1 + r * g) + r * w ^ 2 * k ^ 2) / D)
    (etau : tau = r * k / (1 + r * g)) :
    g / (1 + r * g) + w ^ 2 * tau ^ 2 / (r * (1 + r * g) * (1 + w ^ 2 * tau ^ 2)) = gmS := by
  subst etau egmS eD
  field_simp
  ring

/-- The voltage uss across k and the voltage drop across r, which carries the currents of both k and g, add up to the terminal voltage sin(w·t). -/
theorem steady_state_voltage_satisfies_circuit_equation (w r g k t D uss : ℝ) (hw : 0 < w) (hr : 0 < r) (hg : 0 < g) (hk : 0 < k) (ht : 0 < t)
    (eD : D = (1 + r * g) ^ 2 + (w * r * k) ^ 2)
    (euss : uss = ((1 + r * g) * sin (w * t) - w * r * k * cos (w * t)) / D) :
    uss + r * (k * deriv (fun t ↦ ((1 + r * g) * sin (w * t) - w * r * k * cos (w * t)) / ((1 + r * g) ^ 2 + (w * r * k) ^ 2)) t + g * uss) = sin (w * t) := by
  subst euss eD
  have hder : HasDerivAt (fun t ↦ ((1 + r * g) * sin (w * t) - w * r * k * cos (w * t)) / ((1 + r * g) ^ 2 + (w * r * k) ^ 2)) _ t :=
    ((((hasDerivAt_id' _).const_mul w).sin.const_mul (1 + r * g)).fun_sub (((hasDerivAt_id' _).const_mul w).cos.const_mul (w * r * k))).div_const ((1 + r * g) ^ 2 + (w * r * k) ^ 2)
  rw [hder.deriv]
  field_simp
  ring

/-- For the terminal voltage sin(w·t), the steady-state current through r is gmS·sin(w·t) + w·cmS·cos(w·t). -/
theorem steady_state_current_in_terms_of_readings (w r g k t D cmS gmS uss : ℝ) (hw : 0 < w) (hr : 0 < r) (hg : 0 < g) (hk : 0 < k)
    (ht : 0 < t) (eD : D = (1 + r * g) ^ 2 + (w * r * k) ^ 2) (ecmS : cmS = k / D)
    (egmS : gmS = (g * (1 + r * g) + r * w ^ 2 * k ^ 2) / D)
    (euss : uss = ((1 + r * g) * sin (w * t) - w * r * k * cos (w * t)) / D) :
    (sin (w * t) - uss) / r = gmS * sin (w * t) + w * cmS * cos (w * t) := by
  subst euss egmS ecmS eD
  field_simp
  ring

/-- Without leakage (g = 0), the capacitance reading is k/(1 + (w·r·k)²). Its derivative with respect to k, at fixed w and r, is (1 − (w·r·k)²)/(1 + (w·r·k)²)². -/
theorem deriv_of_leakage_free_reading_wrt_capacitance (w r k : ℝ) (hw : 0 < w) (hr : 0 < r) (hk : 0 < k) :
    deriv (fun k ↦ k / (1 + (w * r * k) ^ 2)) k = (1 - (w * r * k) ^ 2) / (1 + (w * r * k) ^ 2) ^ 2 := by
  have hder : HasDerivAt (fun k ↦ k / (1 + (w * r * k) ^ 2)) _ k :=
    (hasDerivAt_id' _).fun_div ((((hasDerivAt_id' _).const_mul (w * r)).fun_pow 2).const_add 1) (by positivity)
  rw [hder.deriv]
  ring

/-- The capacitance k is recovered from the two readings and the series resistance as cmS/((1 − r·gmS)² + (w·r·cmS)²). -/
theorem capacitance_recovered_from_readings (w r g k D cmS gmS : ℝ) (hw : 0 < w) (hr : 0 < r) (hg : 0 < g) (hk : 0 < k)
    (hne : (1 - r * gmS) ^ 2 + (w * r * cmS) ^ 2 ≠ 0)
    (eD : D = (1 + r * g) ^ 2 + (w * r * k) ^ 2) (ecmS : cmS = k / D)
    (egmS : gmS = (g * (1 + r * g) + r * w ^ 2 * k ^ 2) / D) :
    cmS / ((1 - r * gmS) ^ 2 + (w * r * cmS) ^ 2) = k := by
  subst egmS ecmS eD
  field_simp
  ring

/-- The leakage conductance g is recovered from the two readings and the series resistance as (gmS·(1 − r·gmS) − r·w²·cmS²)/((1 − r·gmS)² + (w·r·cmS)²). -/
theorem leakage_conductance_recovered_from_readings (w r g k D cmS gmS : ℝ) (hw : 0 < w) (hr : 0 < r) (hg : 0 < g) (hk : 0 < k)
    (hne : (1 - r * gmS) ^ 2 + (w * r * cmS) ^ 2 ≠ 0)
    (eD : D = (1 + r * g) ^ 2 + (w * r * k) ^ 2) (ecmS : cmS = k / D)
    (egmS : gmS = (g * (1 + r * g) + r * w ^ 2 * k ^ 2) / D) :
    (gmS * (1 - r * gmS) - r * w ^ 2 * cmS ^ 2) / ((1 - r * gmS) ^ 2 + (w * r * cmS) ^ 2) = g := by
  subst egmS ecmS eD
  field_simp
  ring

/-- The real part of the terminal impedance, calculated from the two readings, equals the series resistance r plus the real part g/(g² + w²·k²) of the impedance of the parallel pair. -/
theorem real_part_of_terminal_impedance (w r g k D cmS gmS : ℝ) (hw : 0 < w) (hr : 0 < r) (hg : 0 < g) (hk : 0 < k)
    (eD : D = (1 + r * g) ^ 2 + (w * r * k) ^ 2) (ecmS : cmS = k / D)
    (egmS : gmS = (g * (1 + r * g) + r * w ^ 2 * k ^ 2) / D) :
    gmS / (gmS ^ 2 + w ^ 2 * cmS ^ 2) = r + g / (g ^ 2 + w ^ 2 * k ^ 2) := by
  subst egmS ecmS eD
  field_simp
  ring

end SeriesResistanceInTheMeasuredCapacitance
